import Mathlib

/-!
# Body effect and the gain of a depletion-load inverter

A static inverter has an n-channel enhancement driver and an n-channel depletion load on a grounded substrate. The load's gate and source are tied to the output, so the body effect makes its threshold depend on the output. Both transistors follow the square law without channel-length modulation and carry the same current.

All symbols are positive: vs is the output voltage, also the load's source–body voltage; gs is the body-effect coefficient γ; ps is twice the Fermi potential, 2φ_F; us is minus the load threshold at zero source–body voltage; ks is the load's current factor k_L; ds is the supply voltage; ts is the driver threshold; rs is √(k_E/k_L), with k_E the driver's current factor. The constant bs stands for us + gs·√ps, so the load's overdrive is U = bs − gs·√(ps + vs). The comments write η for gs/(2√(ps + vs)).
-/

open Real

namespace BodyEffectAndTheGainOf

/-- The derivative of the load threshold −us + gs·(√(ps + vs) − √ps) with respect to the output voltage is η = gs/(2√(ps + vs)). -/
theorem load_threshold_deriv_wrt_output (vs gs ps us : ℝ) (hvs : 0 < vs) (hgs : 0 < gs) (hps : 0 < ps) (hus : 0 < us) :
    deriv (fun vs ↦ (-us) + gs * (√(ps + vs) - √ps)) vs = gs / (2 * √(ps + vs)) := by
  have hder : HasDerivAt (fun vs ↦ (-us) + gs * (√(ps + vs) - √ps)) _ vs :=
    (((((hasDerivAt_id' _).const_add ps).sqrt (by positivity)).sub_const (√ps)).const_mul gs).const_add (-us)
  rw [hder.deriv]
  ring

/-- The derivative of the load's saturation current ks·U²/2 with respect to the output voltage is −ks·η·U. -/
theorem load_saturation_current_deriv_wrt_output (vs gs ps ks bs : ℝ) (hvs : 0 < vs) (hgs : 0 < gs) (hps : 0 < ps) (hks : 0 < ks)
    (hbs : 0 < bs) :
    deriv (fun vs ↦ ks * (bs - gs * √(ps + vs)) ^ 2 / 2) vs = (-ks) * (gs / (2 * √(ps + vs))) * (bs - gs * √(ps + vs)) := by
  have hder : HasDerivAt (fun vs ↦ ks * (bs - gs * √(ps + vs)) ^ 2 / 2) _ vs :=
    (((((((hasDerivAt_id' _).const_add ps).sqrt (by positivity)).const_mul gs).const_sub bs).fun_pow 2).const_mul ks).div_const 2
  rw [hder.deriv]
  ring

/-- The derivative of the load's triode current ks·(U·V_DS − V_DS²/2) with respect to the output voltage is −ks·(η·V_DS + U − V_DS), where V_DS = ds − vs is the load's drain–source voltage. -/
theorem load_triode_current_deriv_wrt_output (vs gs ps ks ds bs : ℝ) (hvs : 0 < vs) (hgs : 0 < gs) (hps : 0 < ps) (hks : 0 < ks)
    (hds : 0 < ds) (hbs : 0 < bs) :
    deriv (fun vs ↦ ks * ((bs - gs * √(ps + vs)) * (ds - vs) - (ds - vs) ^ 2 / 2)) vs = (-ks) * (gs / (2 * √(ps + vs)) * (ds - vs) + (bs - gs * √(ps + vs)) - (ds - vs)) := by
  have hder : HasDerivAt (fun vs ↦ ks * ((bs - gs * √(ps + vs)) * (ds - vs) - (ds - vs) ^ 2 / 2)) _ vs :=
    (((((((hasDerivAt_id' _).const_add ps).sqrt (by positivity)).const_mul gs).const_sub bs).fun_mul ((hasDerivAt_id' _).const_sub ds)).fun_sub ((((hasDerivAt_id' _).const_sub ds).fun_pow 2).div_const 2)).const_mul ks
  rw [hder.deriv]
  ring

/-- Take the input voltage to be ts + (us − gs·(√(ps + vs) − √ps))/rs, as current balance gives with both transistors saturated. If its derivative with respect to the output voltage is nonzero, the reciprocal of that derivative, the voltage gain, is −2·rs·√(ps + vs)/gs. -/
theorem gain_with_both_transistors_saturated (vs gs ps rs us ts : ℝ) (hvs : 0 < vs) (hgs : 0 < gs) (hps : 0 < ps) (hrs : 0 < rs)
    (hus : 0 < us) (hts : 0 < ts)
    (hne : deriv (fun vs ↦ ts + (us - gs * (√(ps + vs) - √ps)) / rs) vs ≠ 0) :
    1 / deriv (fun vs ↦ ts + (us - gs * (√(ps + vs) - √ps)) / rs) vs = (-2) * rs * √(ps + vs) / gs := by
  have hder : HasDerivAt (fun vs ↦ ts + (us - gs * (√(ps + vs) - √ps)) / rs) _ vs :=
    (((((((hasDerivAt_id' _).const_add ps).sqrt (by positivity)).sub_const (√ps)).const_mul gs).const_sub us).div_const rs).const_add ts
  rw [hder.deriv]
  field_simp

end BodyEffectAndTheGainOf
